import Mathlib

/-!
# Hole diffusion current from a point charge after an ion strike

At time zero, an ion strike leaves excess holes at a single depth z in a field-free n-type substrate below a p+ region. The holes diffuse with constant coefficient D and do not recombine. The junction is the whole plane x = 0, at the substrate-side edge of the depletion region, and removes every hole that arrives.

The depth x is counted from this plane into the substrate, and t is the time since the strike. The excess hole charge per unit depth, divided by the deposited charge, is modelled as a Gaussian centred at z minus an equal Gaussian centred at −z. The hole current into the p+ region, divided by the deposited charge, is f.
-/

open Real

namespace HoleDiffusionCurrentFromAPoint

/-- The difference of the two Gaussians, which gives the excess hole charge per unit depth, is zero at the junction plane x = 0 at every time t > 0. -/
theorem hole_density_zero_at_junction (z t D : ℝ) (hz : 0 < z) (ht : 0 < t) (hD : 0 < D) :
    (exp ((-(0 - z) ^ 2) / (4 * D * t)) - exp ((-(0 + z) ^ 2) / (4 * D * t))) / √(4 * π * D * t) = 0 := by
  ring

/-- The diffusion coefficient times the depth derivative of the two-Gaussian hole distribution at x = 0 equals the current per deposited charge, f = z/(t √(4πDt)) · exp(−z²/(4Dt)). -/
theorem junction_current_from_density_slope (z t D f : ℝ) (hz : 0 < z) (ht : 0 < t) (hD : 0 < D)
    (ef : f = z / (t * √(4 * π * D * t)) * exp ((-z ^ 2) / (4 * D * t))) :
    D * deriv (fun x ↦ (exp ((-(x - z) ^ 2) / (4 * D * t)) - exp ((-(x + z) ^ 2) / (4 * D * t))) / √(4 * π * D * t)) 0 = f := by
  subst ef
  have hder : HasDerivAt (fun x ↦ (exp ((-(x - z) ^ 2) / (4 * D * t)) - exp ((-(x + z) ^ 2) / (4 * D * t))) / √(4 * π * D * t)) _ 0 :=
    (((((hasDerivAt_id' _).sub_const z).fun_pow 2).fun_neg.div_const (4 * D * t)).exp.fun_sub ((((hasDerivAt_id' _).add_const z).fun_pow 2).fun_neg.div_const (4 * D * t)).exp).div_const (√(4 * π * D * t))
  rw [hder.deriv]
  field_simp
  ring

end HoleDiffusionCurrentFromAPoint
